import Mathlib

/-!
# Vortex pinning by an insulating column and a small spherical void

A straight vortex in an isotropic superconductor is pinned by an insulating defect. Ph is the flux quantum Φ₀, mu the vacuum permeability μ₀, lam the penetration depth λ, assumed large, and xi the coherence length ξ. The thermodynamic critical field is Bc = Φ₀/(2√2πλξ), the condensation energy density is w₀ = Bc²/(2μ₀), and ε₀ = Φ₀²/(4πμ₀λ²) is an energy per length.

With uniform order-parameter amplitude, currents form a potential flow around the defect. For a parallel column of radius Rr, with the vortex at least a cutoff distance d from its surface, JB is the depinning current density in units of ε₀/Φ₀. For a small spherical void of radius b, rho is the distance from its centre and sv the distance from that centre to the vortex line. The expressions for JB, the phase near the void and the void's force are taken as given.
-/

open Real

namespace VortexPinningByAnInsulatingColumn

/-- With Bc = Φ₀/(2√2πλξ), the condensation energy per length in a cylinder of radius ξ, (Bc²/2μ₀)πξ², equals ε₀/4. -/
theorem core_condensation_energy_eq_quarter_eps0 (xi lam Ph mu : ℝ) (hxi : 0 < xi) (hlam : 0 < lam) (hPh : 0 < Ph) (hmu : 0 < mu) :
    (Ph / (2 * √2 * π * lam * xi)) ^ 2 / (2 * mu) * π * xi ^ 2 = Ph ^ 2 / (4 * π * mu * lam ^ 2) / 4 := by
  field_simp
  rw [Real.sq_sqrt (by positivity)]
  ring

/-- The column's depinning current density JB = 2Rr²s/(s⁴ − Rr⁴), where s = Rr + d, equals 1/(2d) times the factor 4Rr²s/[(s + Rr)(s² + Rr²)]. -/
theorem column_depinning_current_factorization (Rr d JB : ℝ) (hRr : 0 < Rr) (hd : 0 < d) (hne : (Rr + d) ^ 4 - Rr ^ 4 ≠ 0)
    (eJB : JB = 2 * Rr ^ 2 * (Rr + d) / ((Rr + d) ^ 4 - Rr ^ 4)) :
    JB = 1 / (2 * d) * 4 * Rr ^ 2 * (Rr + d) / ((2 * Rr + d) * ((Rr + d) ^ 2 + Rr ^ 2)) := by
  subst eJB
  field_simp
  ring

/-- The radial factor rho·(1 + b³/(2rho³)) of the phase around a spherical void, a uniform flow plus a dipole, has zero derivative at the surface rho = b. This is stated as 1 plus the derivative being equal to 1. -/
theorem void_phase_radial_derivative_vanishes_at_surface (b : ℝ) (hb : 0 < b) :
    1 + deriv (fun rho ↦ rho * (1 + b ^ 3 / (2 * rho ^ 3))) b = 1 := by
  have hder : HasDerivAt (fun rho ↦ rho * (1 + b ^ 3 / (2 * rho ^ 3))) _ b :=
    (hasDerivAt_id' _).fun_mul (((hasDerivAt_const _ (b ^ 3)).fun_div (((hasDerivAt_id' _).fun_pow 3).const_mul 2) (by positivity)).const_add 1)
  rw [hder.deriv]
  field_simp
  ring

/-- The void's force on the vortex line in units of ε₀, 2b³/sv³, equals 6(w₀/ε₀)Vξ²/sv³, with w₀/ε₀ = 1/(4πξ²) and the void's volume V = 4πb³/3. -/
theorem void_force_in_terms_of_condensation_energy_and_volume (xi sv b : ℝ) (hxi : 0 < xi) (hsv : 0 < sv) (hb : 0 < b) :
    2 * b ^ 3 / sv ^ 3 = 6 * (1 / (4 * π * xi ^ 2)) * (4 * π * b ^ 3 / 3) * xi ^ 2 / sv ^ 3 := by
  field_simp
  ring

end VortexPinningByAnInsulatingColumn
